import Mathlib

/-!
# Energy of a skyrmion ring with an adjustable wall width

A magnetic skyrmion at zero field is modelled as a ring-shaped domain wall of radius R and width parameter w, in two identical layers with antiferromagnetic coupling. A is the exchange stiffness, K the uniaxial anisotropy, D the interfacial Dzyaloshinskii–Moriya constant and t the total magnetic thickness. With Δ₀ = √(A/K) and D_c = 4√(AK)/π, the thin-wall model takes the energy, in units of 2πAt, to be

ε = 2ρ/ω + 2ω(ρ + 1/ρ) − 4(D/D_c)ρ, where ρ = R/Δ₀ and ω = w/Δ₀.

The first two terms hold the exchange and anisotropy energy, the last the Dzyaloshinskii–Moriya energy. In the theorems, p is the reduced radius R/Δ₀ and u is the ratio D/D_c.
-/

open Real

namespace EnergyOfASkyrmionRingWith

/-- For a ring of reduced radius p whose wall has the width w = Δ₀p/√(p² + 1), the exchange and anisotropy terms of ε add up to 4√(p² + 1). -/
theorem exchange_anisotropy_energy_at_radius_dependent_width (p : ℝ) (hp : 0 < p) :
    2 * p / (p / √(p ^ 2 + 1)) + 2 * (p / √(p ^ 2 + 1)) * (p + 1 / p) = 4 * √(p ^ 2 + 1) := by
  field_simp
  rw [Real.sq_sqrt (by positivity)]
  ring

/-- At the radius R = Δ₀u/√(1 − u²) and the wall width w = uΔ₀, the energy ε equals 4√(1 − u²). -/
theorem ring_energy_at_two_coordinate_solution (u : ℝ) (hu : 0 < u) (hne : √(1 - u ^ 2) ≠ 0) (hne1 : u / √(1 - u ^ 2) ≠ 0) :
    2 * (u / √(1 - u ^ 2)) / u + 2 * u * (u / √(1 - u ^ 2) + 1 / (u / √(1 - u ^ 2))) - 4 * u ^ 2 / √(1 - u ^ 2) = 4 * √(1 - u ^ 2) := by
  grind

end EnergyOfASkyrmionRingWith
